import Mathlib

/-!
# Gate, field and temperature derivatives for the charging of a spin-split quantum dot

A GaAs quantum dot has one orbital with Zeeman splitting d and effective electron repulsion U. It is in equilibrium with a weakly coupled reservoir (chemical potential zero) at thermal energy t = k_B·T. The gate voltage V sets the spin-averaged level to −ηeV, with constant lever arm η and elementary charge e.

L = t·ln(2cosh(d/(2t))) is minus the spin free energy of a single electron. Zero and one electron are equally probable at V₁ = −L/(ηe), one and two at V₂ = (U+L)/(ηe). With y = ηe(V−V₁)/t and z = exp(−(U+2L)/t), the grand canonical probabilities of 0, 1 and 2 electrons stand in the ratio 1 : exp(y) : z·exp(2y), which gives the mean electron number ⟨N⟩. The theorems take these expressions as given and compute derivatives of ⟨N⟩ and L.
-/

open Real

namespace GateFieldAndTemperatureDerivativesFor

/-- For z > 0, the mean electron number ⟨N⟩ = (exp(y) + 2z·exp(2y))/(1 + exp(y) + z·exp(2y)) has derivative (1 + 5z)/(2 + z)² with respect to the reduced gate voltage y at the first charge transition, y = 0. -/
theorem mean_electron_number_slope_at_first_transition (z : ℝ) (hz : 0 < z) :
    deriv (fun y ↦ (exp y + 2 * z * exp (2 * y)) / (1 + exp y + z * exp (2 * y))) 0 = (1 + 5 * z) / (2 + z) ^ 2 := by
  have hder : HasDerivAt (fun y ↦ (exp y + 2 * z * exp (2 * y)) / (1 + exp y + z * exp (2 * y))) _ 0 :=
    ((hasDerivAt_id' _).exp.fun_add (((hasDerivAt_id' _).const_mul 2).exp.const_mul (2 * z))).fun_div (((hasDerivAt_id' _).exp.const_add 1).fun_add (((hasDerivAt_id' _).const_mul 2).exp.const_mul z)) (by positivity)
  rw [hder.deriv]
  simp
  ring

/-- For positive thermal energy t and Zeeman splitting d, the derivative of L = t·ln(2cosh(d/(2t))) with respect to d at fixed t is tanh(d/(2t))/2. -/
theorem neg_spin_free_energy_deriv_splitting_eq_half_tanh (t d : ℝ) (ht : 0 < t) (hd : 0 < d) :
    deriv (fun d ↦ t * log (2 * cosh (d / (2 * t)))) d = tanh (d / (2 * t)) / 2 := by
  have hder : HasDerivAt (fun d ↦ t * log (2 * cosh (d / (2 * t)))) _ d :=
    ((((hasDerivAt_id' _).div_const (2 * t)).cosh.const_mul 2).log (by positivity)).const_mul t
  rw [hder.deriv]
  rw [Real.tanh_eq_sinh_div_cosh]
  field_simp

/-- For positive thermal energy t and Zeeman splitting d, the derivative of L with respect to t at fixed d is ln(2cosh x) − x·tanh x with x = d/(2t), the spin entropy of a single electron in units of k_B. -/
theorem neg_spin_free_energy_deriv_thermal_energy_eq_spin_entropy (t d : ℝ) (ht : 0 < t) (hd : 0 < d) :
    deriv (fun t ↦ t * log (2 * cosh (d / (2 * t)))) t = log (2 * cosh (d / (2 * t))) - d / (2 * t) * tanh (d / (2 * t)) := by
  have hder : HasDerivAt (fun t ↦ t * log (2 * cosh (d / (2 * t)))) _ t :=
    (hasDerivAt_id' _).fun_mul ((((hasDerivAt_const _ d).fun_div ((hasDerivAt_id' _).const_mul 2) (by positivity)).cosh.const_mul 2).log (by positivity))
  rw [hder.deriv]
  simp only [Real.sinh_eq, Real.cosh_eq, Real.tanh_eq_sinh_div_cosh]
  field_simp
  ring

end GateFieldAndTemperatureDerivativesFor
